import Mathlib

/-!
# Lattice polarisation and the depolarising field in a polar insulator

A polar insulator has two rigid, oppositely charged sublattices, displaced relative to each other by u along one axis, with zero-field energy mr·sT·u²/2 + gq·u⁴/4 per formula unit. mr is the reduced mass, Om the volume per formula unit, qz the effective charge of the positive sublattice, and ei the absolute permittivity with the ions fixed. sT and sL are the squared transverse and longitudinal angular frequencies. A field of amplitude Ef and angular frequency ww drives u with amplitude amp. pp = qz·u/Om is the lattice polarisation and Dd the displacement field; aL and bL multiply pp²/2 and pp⁴/4 in the energy density. A film of thickness df lies between short-circuited electrodes, separated from them by dielectric layers of total thickness tl and absolute permittivity ed. Ec is the field in the film, kd = −Ec/pp, and Aa = −aL > 0.
-/

open Real

namespace LatticePolarisationAndTheDepolarisingField

/-- The amplitude qz·Ef/(mr·(sT − ww²)) satisfies the linear equation of motion of the relative displacement in a field oscillating at angular frequency ww. -/
theorem driven_amplitude_satisfies_equation_of_motion (mr qz ww sT Ef amp : ℝ) (hmr : 0 < mr) (hqz : 0 < qz) (hww : 0 < ww)
    (hne : mr * (sT - ww ^ 2) ≠ 0) (eamp : amp = qz * Ef / (mr * (sT - ww ^ 2))) :
    (-mr) * ww ^ 2 * amp = (-mr) * sT * amp + qz * Ef := by
  subst eamp
  grind

/-- The ionic and fixed-ion contributions to the absolute permittivity at angular frequency ww add up to ei·(sL − ww²)/(sT − ww²). -/
theorem permittivity_from_longitudinal_and_transverse_frequencies (mr Om qz ei ww sT Ef amp sL : ℝ) (hmr : 0 < mr) (hOm : 0 < Om) (hqz : 0 < qz)
    (hei : 0 < ei) (hww : 0 < ww) (hne : mr * (sT - ww ^ 2) ≠ 0) (hne1 : Om * Ef ≠ 0)
    (hne2 : sT - ww ^ 2 ≠ 0) (eamp : amp = qz * Ef / (mr * (sT - ww ^ 2)))
    (esL : sL = sT + qz ^ 2 / (ei * mr * Om)) :
    ei + qz * amp / (Om * Ef) = ei * (sL - ww ^ 2) / (sT - ww ^ 2) := by
  subst esL eamp
  grind

/-- Adding the product of electric field and displacement field to the enthalpy density gives the Landau terms in the lattice polarisation plus the field term (Dd − pp)²/(2·ei). -/
theorem legendre_transform_to_fixed_displacement_field (mr Om qz ei gq pp sT Dd aL bL : ℝ) (hmr : 0 < mr) (hOm : 0 < Om) (hqz : 0 < qz)
    (hei : 0 < ei) (hgq : 0 < gq) (hpp : 0 < pp) (eaL : aL = mr * Om * sT / qz ^ 2)
    (ebL : bL = gq * Om ^ 3 / qz ^ 4) :
    (mr * sT * (Om * pp / qz) ^ 2 / 2 + gq * (Om * pp / qz) ^ 4 / 4 - qz * (Om * pp / qz) * ((Dd - pp) / ei) - Om * ei * ((Dd - pp) / ei) ^ 2 / 2) / Om + (Dd - pp) / ei * Dd = aL * pp ^ 2 / 2 + bL * pp ^ 4 / 4 + (Dd - pp) ^ 2 / (2 * ei) := by
  subst ebL eaL
  field_simp
  ring

/-- The quadratic Landau coefficient plus the depolarising term 1/ei equals the squared longitudinal frequency times mr·Om/qz². -/
theorem landau_coefficient_at_zero_displacement_field (mr Om qz ei sT aL sL : ℝ) (hmr : 0 < mr) (hOm : 0 < Om) (hqz : 0 < qz) (hei : 0 < ei)
    (eaL : aL = mr * Om * sT / qz ^ 2) (esL : sL = sT + qz ^ 2 / (ei * mr * Om)) :
    aL + 1 / ei = mr * Om * sL / qz ^ 2 := by
  subst esL eaL
  field_simp

/-- The static absolute permittivity, written as ei + 1/aL, equals ei times the ratio of the squared longitudinal frequency to the squared transverse frequency. -/
theorem lyddane_sachs_teller_from_landau_coefficient (mr Om qz ei sT aL sL : ℝ) (hmr : 0 < mr) (hOm : 0 < Om) (hqz : 0 < qz) (hei : 0 < ei)
    (hne : aL ≠ 0) (hne1 : sT ≠ 0) (eaL : aL = mr * Om * sT / qz ^ 2)
    (esL : sL = sT + qz ^ 2 / (ei * mr * Om)) :
    ei + 1 / aL = ei * sL / sT := by
  subst esL eaL
  field_simp

/-- With the field −pp/(ei + ed·df/tl) in the film, the voltages across the film and the dielectric layers sum to zero. -/
theorem depolarising_field_gives_zero_total_voltage (ei df tl ed pp kd Ec : ℝ) (hei : 0 < ei) (hdf : 0 < df) (htl : 0 < tl) (hed : 0 < ed)
    (hpp : 0 < pp) (ekd : kd = 1 / (ei + ed * df / tl)) (eEc : Ec = (-pp) * kd) :
    Ec * df + (ei * Ec + pp) * tl / ed = 0 := by
  subst eEc ekd
  field_simp
  ring

/-- At the film thickness tl·(1/Aa − ei)/ed, the depolarising coefficient equals Aa, the magnitude of the negative quadratic Landau coefficient. -/
theorem depolarising_coefficient_at_critical_thickness (ei tl ed Aa : ℝ) (hei : 0 < ei) (htl : 0 < tl) (hed : 0 < ed) (hAa : 0 < Aa)
    (hne : ei + ed * (tl * (1 / Aa - ei) / ed) / tl ≠ 0) :
    1 / (ei + ed * (tl * (1 / Aa - ei) / ed) / tl) = Aa := by
  field_simp
  ring

end LatticePolarisationAndTheDepolarisingField
